import Mathlib

/-!
# Reduction and hydration of a ZnO film from electron densities in a humid and a dry run

A ZnO film is in equilibrium with water vapour and oxygen. Dilute, non-interacting hydroxyls OH and doubly ionised oxygen vacancies V balance the electrons (density n, Boltzmann statistics). Mass action gives [OH] = A/n and [V] = B/(2n²), so neutrality reads n³ = An + B. A scales as the square root of water pressure; B is independent of it.

KR is the reduction equilibrium constant, po the oxygen pressure in bar, No the oxygen site density, Nc the effective density of states, and Bdef is B expressed through these. x and y are the electron densities in a humid and a dry run at equal temperature and oxygen pressure; r = √(dry/humid water pressure). Asym and Bsym are the humid run's A and B calculated from x, y and r. Fh and Fd are the humid and dry hydroxyl shares [OH]/n.
-/

open Real

namespace ReductionAndHydrationOfAZno

/-- With Bdef = 2·No·Nc²·KR/√po, the vacancy density [V] = Bdef/(2x²) satisfies the mass action law of reduction, ([V]/No)·(x/Nc)²·√po = KR, for any positive electron density x. -/
theorem vacancy_density_satisfies_reduction_mass_action (x KR po No Nc Bdef : ℝ) (hx : 0 < x) (hKR : 0 < KR) (hpo : 0 < po) (hNo : 0 < No)
    (hNc : 0 < Nc) (eBdef : Bdef = 2 * No * Nc ^ 2 * KR / √po) :
    Bdef / (2 * x ^ 2) / No * (x / Nc) ^ 2 * √po = KR := by
  subst eBdef
  field_simp

/-- For x ≠ r·y, the coefficients Asym = (x³ − y³)/(x − r·y) and Bsym = x·y·(y² − r·x²)/(x − r·y) satisfy the neutrality condition of the humid run, Asym·x + Bsym = x³. -/
theorem inferred_coefficients_satisfy_humid_neutrality (x y r Asym Bsym : ℝ) (hx : 0 < x) (hy : 0 < y) (hr : 0 < r) (hne : x - r * y ≠ 0)
    (eAsym : Asym = (x ^ 3 - y ^ 3) / (x - r * y))
    (eBsym : Bsym = x * y * (y ^ 2 - r * x ^ 2) / (x - r * y)) :
    Asym * x + Bsym = x ^ 3 := by
  subst eBsym eAsym
  grind

/-- For x ≠ r·y, the same coefficients satisfy the neutrality condition of the dry run, r·Asym·y + Bsym = y³. -/
theorem inferred_coefficients_satisfy_dry_neutrality (x y r Asym Bsym : ℝ) (hx : 0 < x) (hy : 0 < y) (hr : 0 < r) (hne : x - r * y ≠ 0)
    (eAsym : Asym = (x ^ 3 - y ^ 3) / (x - r * y))
    (eBsym : Bsym = x * y * (y ^ 2 - r * x ^ 2) / (x - r * y)) :
    r * Asym * y + Bsym = y ^ 3 := by
  subst eBsym eAsym
  field_simp
  ring

end ReductionAndHydrationOfAZno
